import Mathlib

/-!
# Diffuse mismatch model of heat flow between aluminium and silicon

Phonons carry heat across an interface between aluminium (side 1) and silicon (side 2). They scatter elastically and lose memory of their side of origin. Phonon branches are linear up to a cutoff frequency on each side. s1 and s2 are the sums of 1/c² over the three branches of sides 1 and 2, with c the sound speed of a branch. At fixed temperature and cutoffs, the conductance per unit area is proportional to s1·s2/(s1 + s2).

Each cubic crystal is replaced by an isotropic solid with Voigt-averaged moduli; p11, p12 and p44 are the elastic constants C₁₁, C₁₂ and C₄₄ of the crystal. Ts is the mean of the two side temperatures, and Ds is the temperature of side 1 minus that of side 2. At low temperature the conductance grows as the cube of temperature, and the net heat flux is its integral between the side temperatures.
-/

open Real

namespace DiffuseMismatchModelOfHeatFlow

/-- The logarithmic derivative of s1·s2/(s1 + s2) with respect to ln s1, at fixed s2, equals s2/(s1 + s2). This is the probability that a phonon arriving from side 1 leaves into side 2. -/
theorem log_sensitivity_to_s1_eq_transmission_probability (s1 s2 : ℝ) (hs1 : 0 < s1) (hs2 : 0 < s2) :
    s1 * deriv (fun s1 ↦ log (s1 * s2 / (s1 + s2))) s1 = s2 / (s1 + s2) := by
  have hder : HasDerivAt (fun s1 ↦ log (s1 * s2 / (s1 + s2))) _ s1 :=
    (((hasDerivAt_id' _).mul_const s2).fun_div ((hasDerivAt_id' _).add_const s2) (by positivity)).log (by positivity)
  rw [hder.deriv]
  field_simp
  ring

/-- The Voigt-averaged longitudinal modulus minus four thirds of the Voigt-averaged shear modulus equals the bulk modulus (C₁₁ + 2C₁₂)/3 of the cubic crystal. -/
theorem voigt_longitudinal_sub_four_thirds_shear_eq_bulk_modulus (p11 p12 p44 : ℝ) (hp11 : 0 < p11) (hp12 : 0 < p12) (hp44 : 0 < p44) :
    (3 * p11 + 2 * p12 + 4 * p44) / 5 - 4 * (p11 - p12 + 3 * p44) / 15 = (p11 + 2 * p12) / 3 := by
  ring

/-- For a conductance proportional to the cube of temperature, the left side is the net heat flux divided by the product of the conductance at Ts and the difference Ds. It equals 1 + Ds²/(4Ts²) exactly. -/
theorem cubic_conductance_flux_ratio_at_finite_temperature_difference (Ts Ds : ℝ) (hTs : 0 < Ts) (hDs : 0 < Ds) :
    ((Ts + Ds / 2) ^ 4 - (Ts - Ds / 2) ^ 4) / (4 * Ds * Ts ^ 3) = 1 + Ds ^ 2 / (4 * Ts ^ 2) := by
  field_simp
  ring

end DiffuseMismatchModelOfHeatFlow
